import Mathlib

/-!
# Net rate of the trichlorosilane–dichlorosilane exchange through SiCl₂

In a uniform gas at fixed temperature, the reactions SiHCl₃ ⇌ SiCl₂ + HCl and SiH₂Cl₂ ⇌ SiCl₂ + H₂ follow mass action, with decomposition constants k1, k2 and recombination constants km1, km2, respectively. They alone form and consume SiCl₂. The concentrations A = [SiHCl₃], B = [SiH₂Cl₂], X = [HCl], G = [H₂] are held constant. S is [SiCl₂], with initial value S0, value St at time t and stationary value Sst. Rate constants and concentrations are positive.

D = km1·X + km2·G is the consumption rate per SiCl₂ molecule, and phi = km2·G/D the fraction of consumed SiCl₂ that reacts with H₂. The stationary net rate of SiHCl₃ + H₂ ⇌ SiH₂Cl₂ + HCl, positive towards SiH₂Cl₂, is rnet = (k1·km2·A·G − km1·k2·X·B)/D. This exchange has reaction quotient Q = B·X/(A·G) and equilibrium constant K = k1·km2/(km1·k2).
-/

open Real

namespace NetRateOfTheTrichlorosilaneDichlorosilane

/-- For t > 0, the SiCl₂ concentration St = Sst + (S0 − Sst)·exp(−D·t), with Sst = (k1·A + k2·B)/D, satisfies the rate equation dSt/dt = k1·A + k2·B − D·St. -/
theorem exponential_relaxation_solves_sicl2_rate_equation (k1 km1 k2 km2 A B X G S0 t D Sst St : ℝ) (hk1 : 0 < k1) (hkm1 : 0 < km1) (hk2 : 0 < k2)
    (hkm2 : 0 < km2) (hA : 0 < A) (hB : 0 < B) (hX : 0 < X) (hG : 0 < G) (hS0 : 0 < S0)
    (ht : 0 < t) (eD : D = km1 * X + km2 * G) (eSst : Sst = (k1 * A + k2 * B) / D)
    (eSt : St = Sst + (S0 - Sst) * exp ((-D) * t)) :
    deriv (fun t ↦ (k1 * A + k2 * B) / (km1 * X + km2 * G) + (S0 - (k1 * A + k2 * B) / (km1 * X + km2 * G)) * exp ((-(km1 * X + km2 * G)) * t)) t = k1 * A + k2 * B - D * St := by
  subst eSt eSst eD
  have hder : HasDerivAt (fun t ↦ (k1 * A + k2 * B) / (km1 * X + km2 * G) + (S0 - (k1 * A + k2 * B) / (km1 * X + km2 * G)) * exp ((-(km1 * X + km2 * G)) * t)) _ t :=
    (((hasDerivAt_id' _).const_mul (-(km1 * X + km2 * G))).exp.const_mul (S0 - (k1 * A + k2 * B) / (km1 * X + km2 * G))).const_add ((k1 * A + k2 * B) / (km1 * X + km2 * G))
  rw [hder.deriv]
  field_simp
  ring

/-- At t = 0, the exponential relaxation formula for the SiCl₂ concentration takes the value S0. -/
theorem exponential_relaxation_starts_at_initial_concentration (k1 km1 k2 km2 A B X G S0 : ℝ) (hk1 : 0 < k1) (hkm1 : 0 < km1) (hk2 : 0 < k2)
    (hkm2 : 0 < km2) (hA : 0 < A) (hB : 0 < B) (hX : 0 < X) (hG : 0 < G) (hS0 : 0 < S0) :
    (k1 * A + k2 * B) / (km1 * X + km2 * G) + (S0 - (k1 * A + k2 * B) / (km1 * X + km2 * G)) * exp ((-(km1 * X + km2 * G)) * 0) = S0 := by
  norm_num

/-- The net rate from SiHCl₃ to SiCl₂, multiplied by km2·G, plus the net rate from SiCl₂ to SiH₂Cl₂, multiplied by km1·X, equals k1·km2·A·G − km1·k2·X·B for every positive SiCl₂ concentration S. -/
theorem weighted_sum_of_rates_independent_of_sicl2 (k1 km1 k2 km2 A B X G S : ℝ) (hk1 : 0 < k1) (hkm1 : 0 < km1) (hk2 : 0 < k2)
    (hkm2 : 0 < km2) (hA : 0 < A) (hB : 0 < B) (hX : 0 < X) (hG : 0 < G) (hS : 0 < S) :
    km2 * G * (k1 * A - km1 * X * S) + km1 * X * (km2 * G * S - k2 * B) = k1 * km2 * A * G - km1 * k2 * X * B := by
  ring

/-- The stationary net rate equals the fraction phi of the SiHCl₃ decomposition rate k1·A minus the fraction 1 − phi of the SiH₂Cl₂ decomposition rate k2·B. -/
theorem net_rate_eq_difference_of_weighted_decomposition_rates (k1 km1 k2 km2 A B X G D phi rnet : ℝ) (hk1 : 0 < k1) (hkm1 : 0 < km1) (hk2 : 0 < k2)
    (hkm2 : 0 < km2) (hA : 0 < A) (hB : 0 < B) (hX : 0 < X) (hG : 0 < G)
    (eD : D = km1 * X + km2 * G) (ephi : phi = km2 * G / D)
    (ernet : rnet = (k1 * km2 * A * G - km1 * k2 * X * B) / D) :
    rnet = phi * k1 * A - (1 - phi) * k2 * B := by
  subst ernet ephi eD
  field_simp
  ring

/-- With the rate constants and A, B, X fixed, the derivative of the stationary net rate with respect to the H₂ concentration G is km1·km2·X·(k1·A + k2·B)/D². -/
theorem net_rate_derivative_in_h2_concentration (k1 km1 k2 km2 A B X G D : ℝ) (hk1 : 0 < k1) (hkm1 : 0 < km1) (hk2 : 0 < k2)
    (hkm2 : 0 < km2) (hA : 0 < A) (hB : 0 < B) (hX : 0 < X) (hG : 0 < G)
    (eD : D = km1 * X + km2 * G) :
    deriv (fun G ↦ (k1 * km2 * A * G - km1 * k2 * X * B) / (km1 * X + km2 * G)) G = km1 * km2 * X * (k1 * A + k2 * B) / D ^ 2 := by
  subst eD
  have hder : HasDerivAt (fun G ↦ (k1 * km2 * A * G - km1 * k2 * X * B) / (km1 * X + km2 * G)) _ G :=
    (((hasDerivAt_id' _).const_mul (k1 * km2 * A)).sub_const (km1 * k2 * X * B)).fun_div (((hasDerivAt_id' _).const_mul km2).const_add (km1 * X)) (by positivity)
  rw [hder.deriv]
  ring

/-- With the rate constants and A, B, G fixed, the derivative of the stationary net rate with respect to the HCl concentration X is −km1·km2·G·(k1·A + k2·B)/D². -/
theorem net_rate_derivative_in_hcl_concentration (k1 km1 k2 km2 A B X G D : ℝ) (hk1 : 0 < k1) (hkm1 : 0 < km1) (hk2 : 0 < k2)
    (hkm2 : 0 < km2) (hA : 0 < A) (hB : 0 < B) (hX : 0 < X) (hG : 0 < G)
    (eD : D = km1 * X + km2 * G) :
    deriv (fun X ↦ (k1 * km2 * A * G - km1 * k2 * X * B) / (km1 * X + km2 * G)) X = (-km1) * km2 * G * (k1 * A + k2 * B) / D ^ 2 := by
  subst eD
  have hder : HasDerivAt (fun X ↦ (k1 * km2 * A * G - km1 * k2 * X * B) / (km1 * X + km2 * G)) _ X :=
    ((((hasDerivAt_id' _).const_mul (km1 * k2)).mul_const B).const_sub (k1 * km2 * A * G)).fun_div (((hasDerivAt_id' _).const_mul km1).add_const (km2 * G)) (by positivity)
  rw [hder.deriv]
  ring

/-- The stationary net rate equals its forward term k1·km2·A·G/D times the factor 1 − Q/K. -/
theorem net_rate_in_terms_of_reaction_quotient (k1 km1 k2 km2 A B X G D K Q rnet : ℝ) (hk1 : 0 < k1) (hkm1 : 0 < km1) (hk2 : 0 < k2)
    (hkm2 : 0 < km2) (hA : 0 < A) (hB : 0 < B) (hX : 0 < X) (hG : 0 < G)
    (eD : D = km1 * X + km2 * G) (eK : K = k1 * km2 / (km1 * k2)) (eQ : Q = B * X / (A * G))
    (ernet : rnet = (k1 * km2 * A * G - km1 * k2 * X * B) / D) :
    rnet = k1 * km2 * A * G / D * (1 - Q / K) := by
  subst ernet eQ eK eD
  field_simp

/-- The stationary net rate is zero when the HCl concentration equals K·A·G/B. -/
theorem net_rate_vanishes_at_equilibrium_hcl_concentration (k1 km1 k2 km2 A B G K : ℝ) (hk1 : 0 < k1) (hkm1 : 0 < km1) (hk2 : 0 < k2)
    (hkm2 : 0 < km2) (hA : 0 < A) (hB : 0 < B) (hG : 0 < G) (eK : K = k1 * km2 / (km1 * k2)) :
    (k1 * km2 * A * G - km1 * k2 * (K * A * G / B) * B) / (km1 * (K * A * G / B) + km2 * G) = 0 := by
  subst eK
  field_simp
  ring

end NetRateOfTheTrichlorosilaneDichlorosilane
